import Mathlib

/-!
# Screened band offsets at semiconductor interfaces

Two semiconductors or insulators A and B meet at a plane interface, where gap states exchange charge in proportion to the remaining mismatch of the charge-neutrality levels. The conduction-band offset, the edge of B minus that of A, is then taken as (pB − xB) − (pA − xA) + S·(pA − pB). Here xA, xB are the electron affinities and pA, pB the depths of the neutrality levels below vacuum; xC, pC belong to a third solid C.

The screening factor is S = 1/(1 + cg·NN). NN = D_A·D_B/(D_A + D_B) combines the gap-state densities per area and energy of the two solids, and cg = e²δ/ε₀, with δ the distance between the centres of the two interface charges. For the single interface A/B, S is called s1. For the stack A/C/B, s1, s2 and s3 are the factors of the interfaces A/C, C/B and A/B.
-/

open Real

namespace ScreenedBandOffsetsAtSemiconductorInterfaces

/-- The conduction-band offset is the Anderson value xA − xB weighted by s1 plus the Tersoff value (pB − xB) − (pA − xA), for aligned neutrality levels, weighted by 1 − s1. -/
theorem offset_eq_weighted_anderson_add_tersoff (s1 pA pB xA xB : ℝ) (hs1 : 0 < s1) :
    pB - xB - (pA - xA) + s1 * (pA - pB) = s1 * (xA - xB) + (1 - s1) * (pB - xB - (pA - xA)) := by
  ring

/-- At fixed cg, NN times the derivative of the screening factor S with respect to NN equals −S(1 − S). -/
theorem screening_factor_response_to_state_density (cg NN : ℝ) (hcg : 0 < cg) (hNN : 0 < NN) :
    NN * deriv (fun NN ↦ 1 / (1 + cg * NN)) NN = (-(1 / (1 + cg * NN))) * (1 - 1 / (1 + cg * NN)) := by
  have hder : HasDerivAt (fun NN ↦ 1 / (1 + cg * NN)) _ NN :=
    (hasDerivAt_const _ 1).fun_div (((hasDerivAt_id' _).const_mul cg).const_add 1) (by positivity)
  rw [hder.deriv]
  field_simp
  ring

/-- The offsets at A/C and C/B together differ from the direct offset at A/B by (s1 − s3)(pA − pC) + (s2 − s3)(pC − pB). -/
theorem offset_change_by_interlayer (s1 s2 s3 pA pB pC xA xB xC : ℝ) (hs1 : 0 < s1) (hs2 : 0 < s2) (hs3 : 0 < s3) :
    pC - xC - (pA - xA) + s1 * (pA - pC) + (pB - xB - (pC - xC) + s2 * (pC - pB)) - (pB - xB - (pA - xA) + s3 * (pA - pB)) = (s1 - s3) * (pA - pC) + (s2 - s3) * (pC - pB) := by
  ring

end ScreenedBandOffsetsAtSemiconductorInterfaces
